import Mathlib

/-!
# Write time and read-disturb time of an ion-hopping memory cell

A memory cell switches when one ion of charge qs crosses a gap ds by thermally activated hops between wells spaced aa apart. The voltage V falls entirely across the gap and lowers each sawtooth barrier from its zero-voltage height Es to Es − cs·V, where cs = qs·aa/(2·ds). The attempt frequency nus is independent of voltage and temperature, barriers stay large compared with the thermal energy, and backward hops are neglected.

At temperature T the mean switching time is then t₀·exp((Es − cs·V)/(ks·T)), with t₀ = ds/(aa·nus) and ks Boltzmann's constant. This is the write time t_w at write voltage Vws and temperature Tws, and the read-disturb time t_r at read voltage Vrs (same polarity) and temperature Trs. The prefactor cancels in

Λ = ln(t_r/t_w) = (Es − cs·Vrs)/(ks·Trs) − (Es − cs·Vws)/(ks·Tws).

All variables are positive reals.
-/

open Real

namespace WriteTimeAndReadDisturbTime

/-- When reading and writing take place at the same temperature Trs, the barrier height cancels and Λ = cs·(Vws − Vrs)/(ks·Trs). -/
theorem barrier_cancels_in_log_time_ratio_at_equal_temperatures (Es cs Vws Vrs Trs ks : ℝ) (hEs : 0 < Es) (hcs : 0 < cs) (hVws : 0 < Vws)
    (hVrs : 0 < Vrs) (hTrs : 0 < Trs) (hks : 0 < ks) :
    (Es - cs * Vrs) / (ks * Trs) - (Es - cs * Vws) / (ks * Trs) = cs * (Vws - Vrs) / (ks * Trs) := by
  ring

/-- The partial derivative of Λ with respect to cs, the barrier lowering per unit voltage, is Vws/(ks·Tws) − Vrs/(ks·Trs). -/
theorem deriv_log_time_ratio_wrt_coupling (Es cs Vws Vrs Tws Trs ks : ℝ) (hEs : 0 < Es) (hcs : 0 < cs) (hVws : 0 < Vws)
    (hVrs : 0 < Vrs) (hTws : 0 < Tws) (hTrs : 0 < Trs) (hks : 0 < ks) :
    deriv (fun cs ↦ (Es - cs * Vrs) / (ks * Trs) - (Es - cs * Vws) / (ks * Tws)) cs = Vws / (ks * Tws) - Vrs / (ks * Trs) := by
  have hder : HasDerivAt (fun cs ↦ (Es - cs * Vrs) / (ks * Trs) - (Es - cs * Vws) / (ks * Tws)) _ cs :=
    ((((hasDerivAt_id' _).mul_const Vrs).const_sub Es).div_const (ks * Trs)).fun_sub ((((hasDerivAt_id' _).mul_const Vws).const_sub Es).div_const (ks * Tws))
  rw [hder.deriv]
  ring

/-- The partial derivative of Λ with respect to the write voltage Vws is cs/(ks·Tws). -/
theorem deriv_log_time_ratio_wrt_write_voltage (Es cs Vws Vrs Tws Trs ks : ℝ) (hEs : 0 < Es) (hcs : 0 < cs) (hVws : 0 < Vws)
    (hVrs : 0 < Vrs) (hTws : 0 < Tws) (hTrs : 0 < Trs) (hks : 0 < ks) :
    deriv (fun Vws ↦ (Es - cs * Vrs) / (ks * Trs) - (Es - cs * Vws) / (ks * Tws)) Vws = cs / (ks * Tws) := by
  have hder : HasDerivAt (fun Vws ↦ (Es - cs * Vrs) / (ks * Trs) - (Es - cs * Vws) / (ks * Tws)) _ Vws :=
    ((((hasDerivAt_id' _).const_mul cs).const_sub Es).div_const (ks * Tws)).const_sub ((Es - cs * Vrs) / (ks * Trs))
  rw [hder.deriv]
  ring

/-- The partial derivative of Λ with respect to the read voltage Vrs is −cs/(ks·Trs). -/
theorem deriv_log_time_ratio_wrt_read_voltage (Es cs Vws Vrs Tws Trs ks : ℝ) (hEs : 0 < Es) (hcs : 0 < cs) (hVws : 0 < Vws)
    (hVrs : 0 < Vrs) (hTws : 0 < Tws) (hTrs : 0 < Trs) (hks : 0 < ks) :
    deriv (fun Vrs ↦ (Es - cs * Vrs) / (ks * Trs) - (Es - cs * Vws) / (ks * Tws)) Vrs = (-cs) / (ks * Trs) := by
  have hder : HasDerivAt (fun Vrs ↦ (Es - cs * Vrs) / (ks * Trs) - (Es - cs * Vws) / (ks * Tws)) _ Vrs :=
    ((((hasDerivAt_id' _).const_mul cs).const_sub Es).div_const (ks * Trs)).sub_const ((Es - cs * Vws) / (ks * Tws))
  rw [hder.deriv]
  ring

/-- The partial derivative of Λ with respect to the write temperature Tws is L_w/Tws, where L_w = (Es − cs·Vws)/(ks·Tws) is the barrier remaining during the write in units of the thermal energy. -/
theorem deriv_log_time_ratio_wrt_write_temperature (Es cs Vws Vrs Tws Trs ks : ℝ) (hEs : 0 < Es) (hcs : 0 < cs) (hVws : 0 < Vws)
    (hVrs : 0 < Vrs) (hTws : 0 < Tws) (hTrs : 0 < Trs) (hks : 0 < ks) :
    deriv (fun Tws ↦ (Es - cs * Vrs) / (ks * Trs) - (Es - cs * Vws) / (ks * Tws)) Tws = (Es - cs * Vws) / (ks * Tws) / Tws := by
  have hder : HasDerivAt (fun Tws ↦ (Es - cs * Vrs) / (ks * Trs) - (Es - cs * Vws) / (ks * Tws)) _ Tws :=
    ((hasDerivAt_const _ (Es - cs * Vws)).fun_div ((hasDerivAt_id' _).const_mul ks) (by positivity)).const_sub ((Es - cs * Vrs) / (ks * Trs))
  rw [hder.deriv]
  field_simp
  ring

/-- The partial derivative of Λ with respect to the read temperature Trs is −L_r/Trs, where L_r = (Es − cs·Vrs)/(ks·Trs) is the barrier remaining during the read in units of the thermal energy. -/
theorem deriv_log_time_ratio_wrt_read_temperature (Es cs Vws Vrs Tws Trs ks : ℝ) (hEs : 0 < Es) (hcs : 0 < cs) (hVws : 0 < Vws)
    (hVrs : 0 < Vrs) (hTws : 0 < Tws) (hTrs : 0 < Trs) (hks : 0 < ks) :
    deriv (fun Trs ↦ (Es - cs * Vrs) / (ks * Trs) - (Es - cs * Vws) / (ks * Tws)) Trs = (-(Es - cs * Vrs)) / (ks * Trs) / Trs := by
  have hder : HasDerivAt (fun Trs ↦ (Es - cs * Vrs) / (ks * Trs) - (Es - cs * Vws) / (ks * Tws)) _ Trs :=
    ((hasDerivAt_const _ (Es - cs * Vrs)).fun_div ((hasDerivAt_id' _).const_mul ks) (by positivity)).sub_const ((Es - cs * Vws) / (ks * Tws))
  rw [hder.deriv]
  field_simp
  ring

/-- With the gap ds treated as continuous and entering both the prefactor t₀ and the coupling cs = qs·aa/(2·ds), the write time at fixed voltage and temperature satisfies ds·∂(ln t_w)/∂ds = 1 + cs·Vws/(ks·Tws). -/
theorem logarithmic_sensitivity_of_write_time_to_gap (Es Vws Tws ks qs aa ds nus : ℝ) (hEs : 0 < Es) (hVws : 0 < Vws) (hTws : 0 < Tws)
    (hks : 0 < ks) (hqs : 0 < qs) (haa : 0 < aa) (hds : 0 < ds) (hnus : 0 < nus) :
    ds * deriv (fun ds ↦ log (ds / (aa * nus)) + (Es - qs * aa * Vws / (2 * ds)) / (ks * Tws)) ds = 1 + qs * aa / (2 * ds) * Vws / (ks * Tws) := by
  have hder : HasDerivAt (fun ds ↦ log (ds / (aa * nus)) + (Es - qs * aa * Vws / (2 * ds)) / (ks * Tws)) _ ds :=
    (((hasDerivAt_id' _).div_const (aa * nus)).log (by positivity)).fun_add ((((hasDerivAt_const _ (qs * aa * Vws)).fun_div ((hasDerivAt_id' _).const_mul 2) (by positivity)).const_sub Es).div_const (ks * Tws))
  rw [hder.deriv]
  field_simp
  ring

end WriteTimeAndReadDisturbTime
